import Mathlib

/-!
# Algebraic steps in the bending of a clamped, uniformly loaded pillar with one lattice support

A straight Euler–Bernoulli pillar of height L and constant bending stiffness B (Young's modulus times second moment of area) is clamped at its base and carries a uniform lateral load q per unit length. At height a, a lattice stops displacement but exerts no couple. Slopes are small and there is no axial force. The deflection w at height x is positive along the load.

In the theorems, wspan is w below the lattice, Rs is the lattice force (positive against the load), and th is the slope dw/dx at the lattice. The overhang length is b = L − a, and s = a/L.

The formulas obtained by integrating the bending equation are taken as given, including Rs = q(6L² − 4La + a²)/(8a) and the tip deflection qL⁴(1 − s)g(s)/(48B), where g(s) = 6(1 − s)² − s³.
-/

open Real

namespace AlgebraicStepsInTheBendingOf

/-- The deflection of a pillar without a lattice, qx²(6L² − 4Lx + x²)/(24B), equals qL⁴/(8B) at the tip x = L. -/
theorem tip_deflection_without_lattice (L q B : ℝ) (hL : 0 < L) (hq : 0 < q) (hB : 0 < B) :
    q * L ^ 2 * (6 * L ^ 2 - 4 * L * L + L ^ 2) / (24 * B) = q * L ^ 4 / (8 * B) := by
  ring

/-- The bracket 6L² − 4La + a² in the lattice force equals (2L − a)² + 2L². -/
theorem lattice_force_bracket_eq_sum_of_squares (L a : ℝ) (hL : 0 < L) (ha : 0 < a) :
    6 * L ^ 2 - 4 * L * a + a ^ 2 = (2 * L - a) ^ 2 + 2 * L ^ 2 := by
  ring

/-- The contributions of the load and of the lattice force to B times the slope at the lattice combine to qa(6L² − 12La + 5a²)/48. -/
theorem stiffness_times_slope_at_lattice_combined (L a q : ℝ) (hL : 0 < L) (ha : 0 < a) (hq : 0 < q) :
    q * a * (3 * L ^ 2 - 3 * L * a + a ^ 2) / 6 - q * a * (6 * L ^ 2 - 4 * L * a + a ^ 2) / 16 = q * a * (6 * L ^ 2 - 12 * L * a + 5 * a ^ 2) / 48 := by
  ring

/-- The slope at the lattice, th = qa(6(L − a)² − a²)/(48B), is the overhang moment q(L − a)²/2 times a/(4B), plus the term −qa³/(48B) from the load on the span. -/
theorem slope_at_lattice_splits_into_overhang_and_span_terms (L a q B th : ℝ) (hL : 0 < L) (ha : 0 < a) (hq : 0 < q) (hB : 0 < B)
    (eth : th = q * a * (6 * (L - a) ^ 2 - a ^ 2) / (48 * B)) :
    th = q * (L - a) ^ 2 / 2 * a / (4 * B) - q * a ^ 3 / (48 * B) := by
  subst eth
  ring

/-- The factor g(s) = 6(1 − s)² − s³ of the tip deflection expands to 6 − 12s + 6s² − s³. -/
theorem tip_deflection_cubic_expanded (s : ℝ) (hs : 0 < s) :
    6 * (1 - s) ^ 2 - s ^ 3 = 6 - 12 * s + 6 * s ^ 2 - s ^ 3 := by
  ring

/-- The factor g(s) = 6(1 − s)² − s³ of the tip deflection equals (2 − s)³ − 2. -/
theorem tip_deflection_cubic_eq_completed_cube (s : ℝ) (hs : 0 < s) :
    6 * (1 - s) ^ 2 - s ^ 3 = (2 - s) ^ 3 - 2 := by
  ring

/-- With the lattice force Rs = q(6L² − 4La + a²)/(8a) inserted, the deflection below the lattice factorizes as qx²(a − x)(c − x)/(24B), where c = 3(a² − 2(L − a)²)/(2a). -/
theorem span_deflection_factorized (x L a q B Rs wspan : ℝ) (hx : 0 < x) (hL : 0 < L) (ha : 0 < a) (hq : 0 < q) (hB : 0 < B)
    (eRs : Rs = q * (6 * L ^ 2 - 4 * L * a + a ^ 2) / (8 * a))
    (ewspan : wspan = q * x ^ 2 * (6 * L ^ 2 - 4 * L * x + x ^ 2) / (24 * B) - Rs * x ^ 2 * (3 * a - x) / (6 * B)) :
    wspan = q * x ^ 2 * (a - x) * (3 * (a ^ 2 - 2 * (L - a) ^ 2) / (2 * a) - x) / (24 * B) := by
  subst ewspan eRs
  field_simp
  ring

/-- The root c = 3(a² − 2b²)/(2a) of the span's deflection polynomial and the lattice height a satisfy c − a = (a² − 6b²)/(2a). -/
theorem span_deflection_root_minus_lattice_height (a b : ℝ) (ha : 0 < a) (hb : 0 < b) :
    3 * (a ^ 2 - 2 * b ^ 2) / (2 * a) - a = (a ^ 2 - 6 * b ^ 2) / (2 * a) := by
  field_simp
  ring

end AlgebraicStepsInTheBendingOf
